import Mathlib

/-!
# Electron profile and zero-bias resistance of an n⁺p photodiode

In the dark, the current of an n⁺p photodiode is carried by electrons diffusing through a uniformly doped p base at low injection. The neutral base has thickness w and electron diffusion length L. The position x is measured from the edge of the depletion region, and the back of the base, at x = w, reflects electrons. Under a nonzero bias, the excess electron density divided by its value at x = 0 is the profile cosh((w − x)/L)/cosh(w/L).

The voltage Vb is positive in forward bias, q is the elementary charge, and th is the thermal energy kT. The current density is Js·(1 + b·Vb)·(exp(q·Vb/th) − 1). Here Js is the saturation current density at zero bias, and b is its relative change per unit voltage, which accounts for a depletion edge that moves with the voltage.
-/

open Real

namespace ElectronProfileAndZeroBiasResistance

/-- The normalized excess electron profile equals 1 at the edge of the depletion region. -/
theorem electron_profile_at_depletion_edge_eq_one (w L : ℝ) (hw : 0 < w) (hL : 0 < L) :
    cosh ((w - 0) / L) / cosh (w / L) = 1 := by
  field_simp
  ring

/-- The slope of the normalized excess electron profile is zero at the back of the base. -/
theorem electron_profile_slope_at_back_eq_zero (w L : ℝ) (hw : 0 < w) (hL : 0 < L) :
    deriv (fun x ↦ cosh ((w - x) / L) / cosh (w / L)) w = 0 := by
  have hder : HasDerivAt (fun x ↦ cosh ((w - x) / L) / cosh (w / L)) _ w :=
    (((hasDerivAt_id' _).const_sub w).div_const L).cosh.div_const (cosh (w / L))
  rw [hder.deriv]
  norm_num

/-- At the edge of the depletion region, the negative of the slope of the normalized excess electron profile is tanh(w/L)/L. -/
theorem neg_electron_profile_slope_at_depletion_edge (w L : ℝ) (hw : 0 < w) (hL : 0 < L) :
    -deriv (fun x ↦ cosh ((w - x) / L) / cosh (w / L)) 0 = tanh (w / L) / L := by
  have hder : HasDerivAt (fun x ↦ cosh ((w - x) / L) / cosh (w / L)) _ 0 :=
    (((hasDerivAt_id' _).const_sub w).div_const L).cosh.div_const (cosh (w / L))
  rw [hder.deriv]
  simp only [Real.sinh_eq, Real.cosh_eq, Real.tanh_eq_sinh_div_cosh]
  field_simp
  ring

/-- For a saturation current density that varies linearly with voltage, the zero-bias resistance–area product, which is the reciprocal of the derivative of the current density with respect to voltage at zero bias, equals th/(q·Js). -/
theorem zero_bias_resistance_area_product (q th Js b : ℝ) (hq : 0 < q) (hth : 0 < th) (hJs : 0 < Js) (hb : 0 < b)
    (hne : deriv (fun Vb ↦ Js * (1 + b * Vb) * (exp (q * Vb / th) - 1)) 0 ≠ 0) :
    1 / deriv (fun Vb ↦ Js * (1 + b * Vb) * (exp (q * Vb / th) - 1)) 0 = th / (q * Js) := by
  have hder : HasDerivAt (fun Vb ↦ Js * (1 + b * Vb) * (exp (q * Vb / th) - 1)) _ 0 :=
    ((((hasDerivAt_id' _).const_mul b).const_add 1).const_mul Js).fun_mul ((((hasDerivAt_id' _).const_mul q).div_const th).exp.sub_const 1)
  rw [hder.deriv]
  simp
  ring

end ElectronProfileAndZeroBiasResistance
